import Mathlib

/-!
# Most probable (Flory) chain-length distribution: steps toward the second moment and the dispersity without oligomers

Linear polymer chains start with one unit. At each independent step a chain adds a unit with constant probability p (0 < p < 1) or stops for good. All units have equal mass. The number fraction of chains with k units is then (1 − p)pᵏ⁻¹, with number-average length L = 1/(1 − p) and variance σ² = p/(1 − p)². The second moment follows by differentiating Σ k pᵏ = p/(1 − p)² with respect to p, which gives Σ k² pᵏ⁻¹ (sums over k ≥ 1). The dispersity, weight-average over number-average length, is 1 + σ²/L². Removing all chains of at most n units (the oligomers) raises the number-average length to 1/(1 − p) + n and leaves the variance unchanged. The theorems verify one calculus step and one algebra step, treating the cut-off n as a positive real number.
-/

open Real

namespace MostProbableFloryChainLengthDistribution

/-- For p > 0 and p ≠ 1, the derivative of p/(1 − p)² with respect to the propagation probability p is (1 + p)/(1 − p)³. -/
theorem deriv_of_closed_form_for_second_moment (p : ℝ) (hp : 0 < p) (hne : (1 - p) ^ 2 ≠ 0) (hne1 : (1 - p) ^ 3 ≠ 0) :
    deriv (fun p ↦ p / (1 - p) ^ 2) p = (1 + p) / (1 - p) ^ 3 := by
  have hder : HasDerivAt (fun p ↦ p / (1 - p) ^ 2) _ p :=
    (hasDerivAt_id' _).fun_div (((hasDerivAt_id' _).const_sub 1).fun_pow 2) hne
  rw [hder.deriv]
  grind

/-- For positive p and n and nonzero denominators, the dispersity expression for the chains longer than n units, one plus the variance p/(1 − p)² divided by the square of the mean length 1/(1 − p) + n, equals 1 + p/(1 + n(1 − p))². -/
theorem dispersity_after_oligomer_removal_simplifies (p n : ℝ) (hp : 0 < p) (hn : 0 < n) (hne : (1 / (1 - p) + n) ^ 2 ≠ 0)
    (hne1 : (1 - p) ^ 2 ≠ 0) (hne2 : 1 - p ≠ 0) (hne3 : (1 + n * (1 - p)) ^ 2 ≠ 0) :
    1 + p / (1 - p) ^ 2 / (1 / (1 - p) + n) ^ 2 = 1 + p / (1 + n * (1 - p)) ^ 2 := by
  field_simp

end MostProbableFloryChainLengthDistribution
